import Mathlib

/-!
# Oxidation kinetics from the etch per cycle in atomic layer etching of TiN

Each cycle oxidises bare TiN with O₂; HF removes exactly the oxide. Oxygen (surface number density CC, diffusion coefficient DD) crosses oxide of thickness xx quasi-steadily and reacts at the interface with first-order rate constant kk. Flux balance gives the interface density Cᵢ = DD·CC/(DD+kk·xx).

In the sensitivity theorems, xx is instead an etch per cycle. Etches xx and zz at oxidation times t₁ < t₂ give the mean time exponent ln(zz/xx)/LL, where LL = ln(t₂/t₁). Under diffusion control the parabolic rate constant is B = xx²/(rr²·tt), with oxidation time tt and TiN/TiO₂ volume ratio rr per formula unit.

Under mixed control the etch's apparent activation energy is Ea = (1−nn)·E_B + (2·nn−1)·EK, where nn = ∂ln(etch)/∂ln(time), and E_B and EK are the activation energies of the parabolic and linear rate constants.
-/

open Real

namespace OxidationKineticsFromTheEtchPer

/-- At the interface density Cᵢ = DD·CC/(DD + kk·xx), the reaction flux kk·Cᵢ equals CC/(xx/DD + 1/kk). -/
theorem interface_reaction_flux_eq_series_form (xx DD CC kk : ℝ) (hxx : 0 < xx) (hDD : 0 < DD) (hCC : 0 < CC) (hkk : 0 < kk) :
    kk * DD * CC / (DD + kk * xx) = CC / (xx / DD + 1 / kk) := by
  field_simp
  ring

/-- At the interface density Cᵢ = DD·CC/(DD + kk·xx), the diffusion flux DD·(CC − Cᵢ)/xx through the oxide equals CC/(xx/DD + 1/kk). -/
theorem diffusion_flux_eq_series_form (xx DD CC kk : ℝ) (hxx : 0 < xx) (hDD : 0 < DD) (hCC : 0 < CC) (hkk : 0 < kk) :
    DD * (CC - DD * CC / (DD + kk * xx)) / xx = CC / (xx / DD + 1 / kk) := by
  field_simp
  ring

/-- For the mean time exponent ln(zz/xx)/LL, the squared sensitivities to relative changes in the two etch readings xx and zz sum to 2/LL². Each sensitivity is the reading times the partial derivative with respect to that reading. -/
theorem time_exponent_squared_sensitivities_sum (xx zz LL : ℝ) (hxx : 0 < xx) (hzz : 0 < zz) (hLL : 0 < LL) :
    (xx * deriv (fun xx ↦ log (zz / xx) / LL) xx) ^ 2 + (zz * deriv (fun zz ↦ log (zz / xx) / LL) zz) ^ 2 = 2 / LL ^ 2 := by
  have hder1 : HasDerivAt (fun xx ↦ log (zz / xx) / LL) _ xx :=
    (((hasDerivAt_const _ zz).fun_div (hasDerivAt_id' _) (by positivity)).log (by positivity)).div_const LL
  have hder2 : HasDerivAt (fun zz ↦ log (zz / xx) / LL) _ zz :=
    (((hasDerivAt_id' _).div_const xx).log (by positivity)).div_const LL
  rw [hder1.deriv, hder2.deriv]
  field_simp
  ring

/-- At fixed etch per cycle xx and oxidation time tt, the derivative of ln B = ln(xx²/(rr²·tt)) with respect to the volume ratio rr is −2/rr. -/
theorem log_rate_constant_sensitivity_to_volume_ratio (xx tt rr : ℝ) (hxx : 0 < xx) (htt : 0 < tt) (hrr : 0 < rr) :
    deriv (fun rr ↦ log (xx ^ 2 / (rr ^ 2 * tt))) rr = (-2) / rr := by
  have hder : HasDerivAt (fun rr ↦ log (xx ^ 2 / (rr ^ 2 * tt))) _ rr :=
    ((hasDerivAt_const _ (xx ^ 2)).fun_div (((hasDerivAt_id' _).fun_pow 2).mul_const tt) (by positivity)).log (by positivity)
  rw [hder.deriv]
  field_simp
  ring

/-- For a time exponent nn ≠ 1, the energy E_B = (Ea − (2·nn − 1)·EK)/(1 − nn) satisfies the mixed-control relation (1 − nn)·E_B + (2·nn − 1)·EK = Ea. -/
theorem parabolic_activation_energy_solves_mixed_control_relation (EK Ea nn : ℝ) (hEK : 0 < EK) (hEa : 0 < Ea) (hnn : 0 < nn) (hne : 1 - nn ≠ 0) :
    (1 - nn) * ((Ea - (2 * nn - 1) * EK) / (1 - nn)) + (2 * nn - 1) * EK = Ea := by
  field_simp
  ring

end OxidationKineticsFromTheEtchPer
